import Mathlib

/-!
# Heated line on a dielectric film: size-limited conductivity and temperature profile

A long line heats a dielectric film of thickness d in steady state. The film conducts heat sideways and loses it downward to a sink at fixed temperature through the area resistance Ra (temperature difference times area per power). The line delivers the power Q per length uniformly over |x| < a, where x is the lateral position measured from the line's centre. The film ends at |x| = W with insulated edges. L is the decay length, the square root of in-plane conductivity times d times Ra.

For the conductivity, the heat carriers share the heat capacity per volume Cv, the speed v and one mean free path. The reciprocal of this path is 1/Lb + 1/(s·d), with the bulk mean free path Lb and a pure number s that describes boundary scattering. The conductivity is one third of the product of Cv, v and the mean free path.
-/

open Real

namespace HeatedLineOnADielectricFilm

/-- The in-plane conductivity of the carrier model equals the bulk conductivity Cv·v·Lb/3 divided by 1 + M/d, with the size length M = Lb/s. -/
theorem carrier_conductivity_eq_bulk_over_size_factor (d Cv v Lb s : ℝ) (hd : 0 < d) (hCv : 0 < Cv) (hv : 0 < v) (hLb : 0 < Lb) (hs : 0 < s) :
    Cv * v / (3 * (1 / Lb + 1 / (s * d))) = Cv * v * Lb / 3 / (1 + Lb / (s * d)) := by
  field_simp

/-- At the edge of the heated strip, x = a, the temperature profile inside the strip and the profile outside it have the same slope. -/
theorem temperature_slopes_match_at_line_edge (Q Ra L a W : ℝ) (hQ : 0 < Q) (hRa : 0 < Ra) (hL : 0 < L) (ha : 0 < a) (hW : 0 < W) :
    deriv (fun x ↦ Q * Ra / (2 * a) * (1 - sinh ((W - a) / L) * cosh (x / L) / sinh (W / L))) a = deriv (fun x ↦ Q * Ra / (2 * a) * sinh (a / L) * cosh ((W - x) / L) / sinh (W / L)) a := by
  have hder1 : HasDerivAt (fun x ↦ Q * Ra / (2 * a) * (1 - sinh ((W - a) / L) * cosh (x / L) / sinh (W / L))) _ a :=
    (((((hasDerivAt_id' _).div_const L).cosh.const_mul (sinh ((W - a) / L))).div_const (sinh (W / L))).const_sub 1).const_mul (Q * Ra / (2 * a))
  have hder2 : HasDerivAt (fun x ↦ Q * Ra / (2 * a) * sinh (a / L) * cosh ((W - x) / L) / sinh (W / L)) _ a :=
    ((((hasDerivAt_id' _).const_sub W).div_const L).cosh.const_mul (Q * Ra / (2 * a) * sinh (a / L))).div_const (sinh (W / L))
  rw [hder1.deriv, hder2.deriv]
  ring

end HeatedLineOnADielectricFilm
